import Mathlib

/-!
# Circular dichroism in the X-ray shadow of a magnetic nanowire

X-rays cross a magnetic nanowire and reach the substrate, where the electron count is proportional to the arriving intensity. Pure helicities ± are absorbed with coefficients g ± δ/2, where δ is proportional to the projection of the magnetisation on the beam. The path length in the wire is y, and x = δy/2. The beam has the degree of circular polarisation P: in the setting ±, a fraction (1 ± P)/2 has helicity + and the rest has helicity −.

In the theorems on the asymmetry (b − a)/(a + b), a and b are the shadow counts in the settings + and −. They are independent with Poisson variances a and b, and errors are propagated to first order.

In the theorem on the signal-to-noise ratio, n is the count without the wire per setting, and a = gy. The signal is the difference of the two counts, and the noise is the square root of their sum.
-/

open Real

namespace CircularDichroismInTheXRay

/-- Weighting the dichroic factors exp(−x) and exp(x) of the two helicities with their fractions in the + setting gives cosh x − P sinh x. -/
theorem transmission_of_partially_polarised_beam (x P : ℝ) (hx : 0 < x) (hP : 0 < P) :
    (1 + P) / 2 * exp (-x) + (1 - P) / 2 * exp x = cosh x - P * sinh x := by
  simp only [Real.sinh_eq, Real.cosh_eq, Real.tanh_eq_sinh_div_cosh]
  field_simp
  ring

/-- The logarithm of the ratio of the − count to the + count has the slope 2P in x at x = 0. -/
theorem deriv_log_count_ratio_at_zero_dichroism (P : ℝ) (hP : 0 < P) (hne : cosh 0 - P * sinh 0 ≠ 0) :
    deriv (fun x ↦ log ((cosh x + P * sinh x) / (cosh x - P * sinh x))) 0 = 2 * P := by
  have hder : HasDerivAt (fun x ↦ log ((cosh x + P * sinh x) / (cosh x - P * sinh x))) _ 0 :=
    (((hasDerivAt_id' _).cosh.fun_add ((hasDerivAt_id' _).sinh.const_mul P)).fun_div ((hasDerivAt_id' _).cosh.fun_sub ((hasDerivAt_id' _).sinh.const_mul P)) (by positivity)).log (by positivity)
  rw [hder.deriv]
  simp
  ring

/-- The first-order variance of the asymmetry equals one minus the squared asymmetry, divided by the sum of the counts. -/
theorem asymmetry_variance_from_poisson_counts (a b : ℝ) (ha : 0 < a) (hb : 0 < b) :
    (deriv (fun a ↦ (b - a) / (a + b)) a) ^ 2 * a + (deriv (fun b ↦ (b - a) / (a + b)) b) ^ 2 * b = (1 - ((b - a) / (a + b)) ^ 2) / (a + b) := by
  have hder1 : HasDerivAt (fun a ↦ (b - a) / (a + b)) _ a :=
    ((hasDerivAt_id' _).const_sub b).fun_div ((hasDerivAt_id' _).add_const b) (by positivity)
  have hder2 : HasDerivAt (fun b ↦ (b - a) / (a + b)) _ b :=
    ((hasDerivAt_id' _).sub_const a).fun_div ((hasDerivAt_id' _).const_add a) (by positivity)
  rw [hder1.deriv, hder2.deriv]
  field_simp
  ring

/-- The first-order covariance between the sum of the counts and their asymmetry is zero. -/
theorem covariance_of_count_sum_and_asymmetry_eq_zero (a b : ℝ) (ha : 0 < a) (hb : 0 < b) :
    deriv (fun a ↦ (b - a) / (a + b)) a * a + deriv (fun b ↦ (b - a) / (a + b)) b * b = 0 := by
  have hder1 : HasDerivAt (fun a ↦ (b - a) / (a + b)) _ a :=
    ((hasDerivAt_id' _).const_sub b).fun_div ((hasDerivAt_id' _).add_const b) (by positivity)
  have hder2 : HasDerivAt (fun b ↦ (b - a) / (a + b)) _ b :=
    ((hasDerivAt_id' _).sub_const a).fun_div ((hasDerivAt_id' _).const_add a) (by positivity)
  rw [hder1.deriv, hder2.deriv]
  ring

/-- At fixed mean absorption a, the signal-to-noise ratio of the count difference has the slope P √(2n) exp(−a/2) in x at x = 0. -/
theorem deriv_signal_to_noise_at_zero_dichroism (P n a : ℝ) (hP : 0 < P) (hn : 0 < n) (ha : 0 < a) :
    deriv (fun x ↦ √(2 * n) * exp ((-a) / 2) * P * sinh x / √(cosh x)) 0 = P * √(2 * n) * exp ((-a) / 2) := by
  have hder : HasDerivAt (fun x ↦ √(2 * n) * exp ((-a) / 2) * P * sinh x / √(cosh x)) _ 0 :=
    ((hasDerivAt_id' _).sinh.const_mul (√(2 * n) * exp ((-a) / 2) * P)).fun_div ((hasDerivAt_id' _).cosh.sqrt (by positivity)) (by positivity)
  rw [hder.deriv]
  simp
  ring

/-- The factor y exp(−gy/2), which carries the thickness dependence of the signal-to-noise ratio to first order in the dichroism, has the logarithmic derivative 1/y − g/2 with respect to the path length y. -/
theorem log_deriv_signal_to_noise_thickness_factor (g y : ℝ) (hg : 0 < g) (hy : 0 < y) :
    deriv (fun y ↦ log (y * exp ((-g) * y / 2))) y = 1 / y - g / 2 := by
  have hder : HasDerivAt (fun y ↦ log (y * exp ((-g) * y / 2))) _ y :=
    ((hasDerivAt_id' _).fun_mul (((hasDerivAt_id' _).const_mul (-g)).div_const 2).exp).log (by positivity)
  rw [hder.deriv]
  field_simp
  ring

end CircularDichroismInTheXRay
